import Mathlib

/-!
# Modes of a lamellar grating in the limit of vanishing pitch

A lamellar grating alternates isotropic, nonmagnetic layers of widths a and b and relative permittivities p1 and p2, here real and positive. Light of vacuum wavenumber kk and lateral wavenumber kx arrives in the plane perpendicular to the lines. A mode varies with depth z as exp(iβz); its squared transverse wavenumber in a layer of permittivity ε is q² = kk²·ε − β². Write ⟨f⟩ = (a·f₁ + b·f₂)/(a + b) for the mean over both layers; meanE is ⟨ε⟩ and meanInv is ⟨1/ε⟩. As the pitch a + b tends to zero with β bounded, the modal equation reduces to ⟨q²⟩ = kx² for TE polarisation (electric field along the lines) and ⟨ε⟩·⟨q²/ε⟩ = kx² for TM polarisation (magnetic field along the lines). These limiting equations are taken as given. bsqTE and bsqTM are the values of β² for a uniform anisotropic medium in these polarisations.
-/

open Real

namespace ModesOfALamellarGratingIn

/-- For β² = kk²·⟨ε⟩ − kx², the width-weighted mean of q² = kk²·ε − β² over the two layers equals kx². This value of β² thus satisfies the TE equation for vanishing pitch. -/
theorem te_effective_medium_satisfies_small_pitch_equation (p1 p2 a b kk kx meanE bsqTE : ℝ) (hp1 : 0 < p1) (hp2 : 0 < p2) (ha : 0 < a) (hb : 0 < b)
    (hkk : 0 < kk) (hkx : 0 < kx) (emeanE : meanE = (a * p1 + b * p2) / (a + b))
    (ebsqTE : bsqTE = kk ^ 2 * meanE - kx ^ 2) :
    (a * (kk ^ 2 * p1 - bsqTE) + b * (kk ^ 2 * p2 - bsqTE)) / (a + b) = kx ^ 2 := by
  subst ebsqTE emeanE
  field_simp
  ring

/-- For β² = (kk² − kx²/⟨ε⟩)/⟨1/ε⟩, the product ⟨ε⟩·⟨q²/ε⟩, with q² = kk²·ε − β², equals kx². This value of β² thus satisfies the TM equation for vanishing pitch. -/
theorem tm_effective_medium_satisfies_small_pitch_equation (p1 p2 a b kk kx meanE meanInv bsqTM : ℝ) (hp1 : 0 < p1) (hp2 : 0 < p2) (ha : 0 < a)
    (hb : 0 < b) (hkk : 0 < kk) (hkx : 0 < kx) (emeanE : meanE = (a * p1 + b * p2) / (a + b))
    (emeanInv : meanInv = (a / p1 + b / p2) / (a + b))
    (ebsqTM : bsqTM = (kk ^ 2 - kx ^ 2 / meanE) / meanInv) :
    meanE * (a * (kk ^ 2 * p1 - bsqTM) / p1 + b * (kk ^ 2 * p2 - bsqTM) / p2) / (a + b) = kx ^ 2 := by
  subst ebsqTM emeanInv emeanE
  field_simp
  ring

end ModesOfALamellarGratingIn
